import Mathlib

/-!
# Aluminium electrode in an acidic chloroaluminate melt

An aluminium electrode stands in a melt of AlCl₃ and butylpyridinium chloride, RCl, whose only anions are Al₂Cl₇⁻ and AlCl₄⁻. The electrode reaction is 4 Al₂Cl₇⁻ + 3 e⁻ ⇌ Al + 7 AlCl₄⁻, and the melt is an ideal ionic mixture.

u and v are the fractions of Al₂Cl₇⁻ and AlCl₄⁻ among the anions, m7 and m4 their standard chemical potentials. mue and mual are the chemical potentials of the electrons (without the electric term) and of aluminium metal. w is RT, f the Faraday constant, and phis and phim are the inner electric potentials of melt and metal.

For deposition, r is the initial number of moles of AlCl₃ per mole of RCl, and z the moles of aluminium deposited per mole of RCl initially present. Three R⁺ ions enter the melt through a membrane for each aluminium atom deposited.
-/

open Real

namespace AluminiumElectrodeInAnAcidicChloroaluminate

/-- If the potential of the metal exceeds that of the melt by (4·m7 − 7·m4 + 3·mue − mual + RT(4 ln u − 7 ln v))/(3f), the electrochemical potentials on the two sides of the electrode reaction balance. -/
theorem electrode_equilibrium_of_metal_potential (u v w f m7 m4 mue mual phis phim : ℝ) (hu : 0 < u) (hv : 0 < v) (hw : 0 < w)
    (hf : 0 < f) (hm7 : 0 < m7) (hm4 : 0 < m4) (hmue : 0 < mue) (hmual : 0 < mual)
    (hphis : 0 < phis)
    (ephim : phim = phis + (4 * m7 - 7 * m4 + 3 * mue - mual + w * (4 * log u - 7 * log v)) / (3 * f)) :
    4 * (m7 + w * log u - f * phis) + 3 * (mue - f * phim) = mual + 7 * (m4 + w * log v - f * phis) := by
  subst ephim
  field_simp
  ring

/-- After deposition of z, the ratio of aluminium to R⁺ in the melt, (r − z)/(1 + 3z), exceeds 1 by (r − 1 − 4z)/(1 + 3z), the fraction of Al₂Cl₇⁻ among the anions. -/
theorem ratio_after_deposition_sub_one_eq_heptachloride_fraction (r z : ℝ) (hr : 0 < r) (hz : 0 < z) :
    (r - z) / (1 + 3 * z) - 1 = (r - 1 - 4 * z) / (1 + 3 * z) := by
  field_simp
  ring

/-- When the deposited amount z is (r − 1)/4, the ratio of aluminium to R⁺ in the melt is exactly 1. -/
theorem ratio_eq_one_after_depositing_quarter_of_excess (r : ℝ) (hr : 0 < r) (hne : 1 + 3 * ((r - 1) / 4) ≠ 0) :
    (r - (r - 1) / 4) / (1 + 3 * ((r - 1) / 4)) = 1 := by
  grind

end AluminiumElectrodeInAnAcidicChloroaluminate
